import Mathlib

/-!
# Suppressor saturation fronts in a round via and a long trench

A suppressor diffuses from a plating bath into a straight-walled recess, initially free of suppressor, and adsorbs irreversibly on the sidewalls. The solution inside is at rest. Adsorption on free wall is so rapid that the saturated zone ends at a sharp front, where the dissolved concentration is zero. The wall capacity is large compared with the dissolved content, so the concentration is taken to fall linearly from the mouth to the front.

The time since the start is t, ds is the diffusion coefficient of the suppressor, cs its concentration at the mouth, and gs the adsorbed amount per wall area at saturation. The via has radius ar, and the trench has full width ws. The depths of the saturated zone at time t, measured from the mouth, are zvia and ztrench.
-/

open Real

namespace SuppressorSaturationFrontsInARound

/-- For a saturated zone in a round via with depth √(ar·ds·cs·t/gs), the amount of suppressor taken up by the wall per unit time equals the amount delivered to the front by diffusion. -/
theorem via_wall_uptake_eq_diffusive_supply (t ds cs gs ar zvia : ℝ) (ht : 0 < t) (hds : 0 < ds) (hcs : 0 < cs) (hgs : 0 < gs)
    (har : 0 < ar) (ezvia : zvia = √(ar * ds * cs * t / gs)) :
    2 * π * ar * gs * deriv (fun t ↦ √(ar * ds * cs * t / gs)) t = π * ar ^ 2 * ds * cs / zvia := by
  subst ezvia
  have hder : HasDerivAt (fun t ↦ √(ar * ds * cs * t / gs)) _ t :=
    (((hasDerivAt_id' _).const_mul (ar * ds * cs)).div_const gs).sqrt (by positivity)
  rw [hder.deriv]
  field_simp

/-- For a saturated zone in a long trench with depth √(ws·ds·cs·t/gs), the amount of suppressor taken up by the two sidewalls per unit time equals the amount delivered to the front by diffusion, both per unit length of trench. -/
theorem trench_wall_uptake_eq_diffusive_supply (t ds cs gs ws ztrench : ℝ) (ht : 0 < t) (hds : 0 < ds) (hcs : 0 < cs) (hgs : 0 < gs)
    (hws : 0 < ws) (eztrench : ztrench = √(ws * ds * cs * t / gs)) :
    2 * gs * deriv (fun t ↦ √(ws * ds * cs * t / gs)) t = ws * ds * cs / ztrench := by
  subst eztrench
  have hder : HasDerivAt (fun t ↦ √(ws * ds * cs * t / gs)) _ t :=
    (((hasDerivAt_id' _).const_mul (ws * ds * cs)).div_const gs).sqrt (by positivity)
  rw [hder.deriv]
  field_simp

end SuppressorSaturationFrontsInARound
